import Mathlib

/-!
# Aluminium fluoride coverage of an AlGaAs etch stop in a BCl₃/SF₆ plasma

A plasma etches GaAs down to an AlGaAs stop layer, which is initially fluoride-free. In this model every released aluminium atom stays as AlF₃ and blocks one open surface site. Blocked sites do not etch, and sites mix quickly, so the front advances at Ra·(1 − θ), where θ is the blocked fraction (coverage).

Here t is the time since the GaAs cleared, Ra the etch rate of a fluoride-free surface, xa the aluminium fraction of the group-III sites, na the number density of group-III atoms, and Na the aluminium atoms per area at full coverage. The time constant without fluoride removal is ta = Na/(xa·na·Ra).

In a variant, ions of flux Γ each remove on average Y aluminium atoms when they strike fluoride. Then ka = Y·Γ/(xa·na·Ra) is the ratio of the largest removal flux to the largest release flux.
-/

open Real

namespace AluminiumFluorideCoverageOfAnAlgaas

/-- With all fluoride retained, the coverage θ(t) = 1 − exp(−xa·na·Ra·t/Na) satisfies the aluminium balance Na·dθ/dt = xa·na·Ra·(1 − θ) for t > 0 and positive parameters. -/
theorem coverage_satisfies_aluminium_balance (t Ra xa na Na : ℝ) (ht : 0 < t) (hRa : 0 < Ra) (hxa : 0 < xa) (hna : 0 < na)
    (hNa : 0 < Na) :
    Na * deriv (fun t ↦ 1 - exp ((-xa) * na * Ra * t / Na)) t = xa * na * Ra * (1 - (1 - exp ((-xa) * na * Ra * t / Na))) := by
  have hder : HasDerivAt (fun t ↦ 1 - exp ((-xa) * na * Ra * t / Na)) _ t :=
    (((hasDerivAt_id' _).const_mul ((-xa) * na * Ra)).div_const Na).exp.const_sub 1
  rw [hder.deriv]
  field_simp
  ring

/-- With ions removing fluoride, the coverage θ(t) = [1 − exp(−(1 + ka)·t/ta)]/(1 + ka) satisfies the scaled aluminium balance ta·dθ/dt = 1 − (1 + ka)·θ for positive t, ta and ka. -/
theorem coverage_satisfies_balance_with_ion_removal (t ta ka : ℝ) (ht : 0 < t) (hta : 0 < ta) (hka : 0 < ka) :
    ta * deriv (fun t ↦ (1 - exp ((-(1 + ka)) * t / ta)) / (1 + ka)) t = 1 - (1 + ka) * (1 - exp ((-(1 + ka)) * t / ta)) / (1 + ka) := by
  have hder : HasDerivAt (fun t ↦ (1 - exp ((-(1 + ka)) * t / ta)) / (1 + ka)) _ t :=
    ((((hasDerivAt_id' _).const_mul (-(1 + ka))).div_const ta).exp.const_sub 1).div_const (1 + ka)
  rw [hder.deriv]
  field_simp
  ring

end AluminiumFluorideCoverageOfAnAlgaas
